import Mathlib

/-!
# Nuclear spin pumping in the box model of a quantum dot: two algebraic steps

An electron spin S, repeatedly reset to up, couples equally to N initially fully mixed spin-1/2 nuclei with total spin I. With spins in units of ħ, H = Δ S_z + a S·I, where Δ is the electron Zeeman energy minus the nuclear one and a is the hyperfine coupling per nucleus. Nuclear states have total spin J and projection m. For m < J, H couples |↑⟩|J, m⟩ only to |↓⟩|J, m + 1⟩. This two-level block has diagonal elements differing by Δ + a(m + ½) and off-diagonal element ag/2, where g² = (J − m)(J + m + 1). If b(m) is the fraction of nuclear states with projection m, the mean total spin is ⟨J⟩ = Σ J(2J + 1)[b(J) − b(J + 1)]. In the theorems, x is Δ, y is a, mm is m and JJ is J, all taken as real numbers.
-/

open Real

namespace NuclearSpinPumpingInTheBox

/-- The squared level splitting of the flip-flop block, [Δ + a(m + ½)]² + a²(J − m)(J + m + 1), equals Δ² + 2Δa(m + ½) + a²(J + ½)². -/
theorem flip_flop_splitting_squared (x y mm JJ : ℝ) :
    (x + y * (mm + 1 / 2)) ^ 2 + y ^ 2 * (JJ - mm) * (JJ + mm + 1) = x ^ 2 + 2 * x * y * (mm + 1 / 2) + y ^ 2 * (JJ + 1 / 2) ^ 2 := by
  ring

/-- The coefficient J(2J + 1) − (J − 1)(2J − 1), which b(J) collects from the terms J and J − 1 of the sum for the mean total nuclear spin, equals 4J − 1. -/
theorem coefficient_of_state_fraction_in_mean_total_spin (JJ : ℝ) :
    JJ * (2 * JJ + 1) - (JJ - 1) * (2 * JJ - 1) = 4 * JJ - 1 := by
  ring

end NuclearSpinPumpingInTheBox
